import Mathlib

/-!
# Field slope and crossover current in the drift region of a lateral transistor

A fully depleted n-type drift region has length Ls, thickness ts, permittivity es and uniform donor charge density Qs = qN_d. Position x runs from the body end (x = 0) to the drain end, with voltage Vs between them. Electrons, the only carriers, drift steadily at saturation speed vs with current density of magnitude Js, so their charge density is −Js/vs. E = dφ/dx, with φ the potential, is minus the electric field's x component. Without flux through the top and bottom faces, E has slope gsym = (Js/vs − Qs)/es, and its peak changes ends at J₀ = Qs·vs.

Alternatively, the layer rests on a buried oxide of capacitance Cs per unit area, above a substrate at the body end's potential. Then d²φ/dx² = gsym + φ/λ², with λ² = es·ts/Cs, and the end fields are equal when gsym = −Vs/(2λ²). These relations are taken as given; all parameters are positive.
-/

open Real

namespace FieldSlopeAndCrossoverCurrentIn

/-- The linear profile E(x) = Vs/Ls + ((Js/vs − Qs)/es)(x − Ls/2) satisfies the one-dimensional Gauss law for x > 0: −es·dE/dx equals the net charge density Qs − Js/vs. -/
theorem linear_field_profile_satisfies_gauss_law (x Ls Vs es vs Js Qs : ℝ) (hx : 0 < x) (hLs : 0 < Ls) (hVs : 0 < Vs) (hes : 0 < es)
    (hvs : 0 < vs) (hJs : 0 < Js) (hQs : 0 < Qs) :
    (-es) * deriv (fun x ↦ Vs / Ls + (Js / vs - Qs) / es * (x - Ls / 2)) x = Qs - Js / vs := by
  have hder : HasDerivAt (fun x ↦ Vs / Ls + (Js / vs - Qs) / es * (x - Ls / 2)) _ x :=
    (((hasDerivAt_id' _).sub_const (Ls / 2)).const_mul ((Js / vs - Qs) / es)).const_add (Vs / Ls)
  rw [hder.deriv]
  field_simp
  ring

/-- The one-dimensional field slope gsym equals (Js − J₀)/(es·vs), where J₀ = Qs·vs is the crossover current density. -/
theorem field_slope_proportional_to_excess_current (es vs Js Qs gsym : ℝ) (hes : 0 < es) (hvs : 0 < vs) (hJs : 0 < Js) (hQs : 0 < Qs)
    (egsym : gsym = (Js / vs - Qs) / es) :
    gsym = (Js - Qs * vs) / (es * vs) := by
  subst egsym
  field_simp

/-- At the current density J₁ = Qs·vs − vs·Cs·Vs/(2·ts), the parameter (J₁/vs − Qs)/es equals −Vs/(2λ²), where λ² = es·ts/Cs. -/
theorem slope_parameter_at_buried_oxide_crossover_current (Vs es vs Qs Cs ts : ℝ) (hVs : 0 < Vs) (hes : 0 < es) (hvs : 0 < vs) (hQs : 0 < Qs)
    (hCs : 0 < Cs) (hts : 0 < ts) :
    ((Qs * vs - vs * Cs * Vs / (2 * ts)) / vs - Qs) / es = (-Vs) / (2 * es * ts / Cs) := by
  field_simp
  ring

end FieldSlopeAndCrossoverCurrentIn
